import Mathlib

/-!
# Voltage and avalanche condition for a linear field in a p⁺n junction

A plane p⁺n junction lies at x = 0 and an n⁺ contact at x = L, so L is the thickness of the layer between them. The field is modelled as E(x) = Em − g·x across the whole layer, which in the depletion approximation requires Em ≥ g·L. Em is the field at the junction, and g = qN/ε is the decrease of the field per unit length, with elementary charge q, net donor density N and permittivity ε. Em, g and L are positive.

The voltage across the layer is Em·L − g·L²/2. Electrons and holes share the ionisation coefficient C·E⁷, where C is a constant. Avalanche breakdown then requires Em⁸ − (Em − g·L)⁸ = 8g/C.
-/

open Real

namespace VoltageAndAvalancheConditionForA

/-- The voltage across the layer equals the difference between the squares of the fields at the junction and at the contact, divided by 2g. -/
theorem voltage_eq_sq_field_difference_div (Em g L : ℝ) (hEm : 0 < Em) (hg : 0 < g) (hL : 0 < L) :
    Em * L - g * L ^ 2 / 2 = (Em ^ 2 - (Em - g * L) ^ 2) / (2 * g) := by
  field_simp
  ring

/-- The derivative of the left side of the breakdown condition with respect to the junction field, at fixed g and L, is eight times the difference between the seventh powers of the fields at the junction and at the contact. -/
theorem deriv_breakdown_lhs_wrt_junction_field (Em g L : ℝ) (hEm : 0 < Em) (hg : 0 < g) (hL : 0 < L) :
    deriv (fun Em ↦ Em ^ 8 - (Em - g * L) ^ 8) Em = 8 * (Em ^ 7 - (Em - g * L) ^ 7) := by
  have hder : HasDerivAt (fun Em ↦ Em ^ 8 - (Em - g * L) ^ 8) _ Em :=
    ((hasDerivAt_id' _).fun_pow 8).fun_sub (((hasDerivAt_id' _).sub_const (g * L)).fun_pow 8)
  rw [hder.deriv]
  ring

end VoltageAndAvalancheConditionForA
